import Mathlib

/-!
# Steps toward the ascending series of the Debye and Bloch–Grüneisen functions

The Debye and Bloch–Grüneisen functions are built from the Bose function b(t) = 1/(eᵗ − 1) and w(t) = −b′(t), where t > 0 is the dimensionless phonon energy. The Bloch–Grüneisen function is Jₙ(x) = ∫₀ˣ tⁿw(t) dt.

The following are taken as given. The ascending series start from t·b(t) = 1 − t/2 + 2Σ u/(1 + u), summed over m = 1, 2, …, with u = (t/(2πm))². Expanding each fraction to order r leaves the remainder (−1)ʳuʳ⁺¹/(1 + u). On functions of u, the operator 1 − t·d/dt acts as 1 − 2u·d/du. In an isotropic model metal with equilibrium Debye phonons, the s–d resistivity is A·J₃(x)/x³, where x = Θ/T is the Debye temperature divided by the temperature and A is independent of temperature. For x < 2π, J₃(x) = x²/2 − x⁴/48 + ….
-/

open Real

namespace StepsTowardTheAscendingSeriesOf

/-- For t > 0, the negative derivative of the Bose function 1/(eᵗ − 1) is w(t) = eᵗ/(eᵗ − 1)². -/
theorem neg_deriv_bose_function (t : ℝ) (ht : 0 < t) (hne : exp t - 1 ≠ 0) (hne1 : (exp t - 1) ^ 2 ≠ 0) :
    -deriv (fun t ↦ 1 / (exp t - 1)) t = exp t / (exp t - 1) ^ 2 := by
  have hder : HasDerivAt (fun t ↦ 1 / (exp t - 1)) _ t :=
    (hasDerivAt_const _ 1).fun_div ((hasDerivAt_id' _).exp.sub_const 1) hne
  rw [hder.deriv]
  ring

/-- For u > 0, the fraction u/(1 + u) equals its third-order expansion u − u² + u³ plus the remainder −u⁴/(1 + u). -/
theorem geometric_expansion_to_third_order (u : ℝ) (hu : 0 < u) :
    u / (1 + u) = u - u ^ 2 + u ^ 3 - u ^ 4 / (1 + u) := by
  field_simp
  ring

/-- For t > 0, applying 1 − t·d/dt to t·b(t) = t/(eᵗ − 1) gives t²w(t) = t²eᵗ/(eᵗ − 1)². -/
theorem operator_maps_t_mul_bose_to_t_sq_mul_w (t : ℝ) (ht : 0 < t) (hne : exp t - 1 ≠ 0) (hne1 : (exp t - 1) ^ 2 ≠ 0) :
    t / (exp t - 1) - t * deriv (fun t ↦ t / (exp t - 1)) t = t ^ 2 * exp t / (exp t - 1) ^ 2 := by
  have hder : HasDerivAt (fun t ↦ t / (exp t - 1)) _ t :=
    (hasDerivAt_id' _).fun_div ((hasDerivAt_id' _).exp.sub_const 1) hne
  rw [hder.deriv]
  field_simp
  ring

/-- For u > 0, applying 1 − 2u·d/du to u³/(1 + u), the remainder of the expansion to order r = 2, gives −u³(5 + 3u)/(1 + u)². -/
theorem operator_on_second_order_remainder (u : ℝ) (hu : 0 < u) :
    u ^ 3 / (1 + u) - 2 * u * deriv (fun u ↦ u ^ 3 / (1 + u)) u = (-u ^ 3) * (5 + 3 * u) / (1 + u) ^ 2 := by
  have hder : HasDerivAt (fun u ↦ u ^ 3 / (1 + u)) _ u :=
    ((hasDerivAt_id' _).fun_pow 3).fun_div ((hasDerivAt_id' _).const_add 1) (by positivity)
  rw [hder.deriv]
  field_simp
  ring

/-- For u > 0, applying 1 − 2u·d/du to u⁴/(1 + u), the magnitude of the remainder of the expansion to order r = 3, gives −u⁴(7 + 5u)/(1 + u)². -/
theorem operator_on_third_order_remainder_magnitude (u : ℝ) (hu : 0 < u) :
    u ^ 4 / (1 + u) - 2 * u * deriv (fun u ↦ u ^ 4 / (1 + u)) u = (-u ^ 4) * (7 + 5 * u) / (1 + u) ^ 2 := by
  have hder : HasDerivAt (fun u ↦ u ^ 4 / (1 + u)) _ u :=
    ((hasDerivAt_id' _).fun_pow 4).fun_div ((hasDerivAt_id' _).const_add 1) (by positivity)
  rw [hder.deriv]
  field_simp
  ring

end StepsTowardTheAscendingSeriesOf
